import Mathlib

/-!
# Klein-Gordon Coulomb scattering: steps in the second-order Born amplitude

A spin-0 Klein-Gordon particle scatters off a fixed point charge Ze with potential energy V = −a·exp(−mu·r)/r (ħ=c=1). Here mu is the screening constant and a = ±Zα, positive for attraction. W is the total energy, p the momentum, p/W the speed, ang2 half the scattering angle, s = sin(ang2), and q = 2ps the momentum transfer.

Through order a², the Born series in 2WV−V² has three terms: A (2WV acting once), B (−V² once) and C (2WV twice). Taken as given are A = 2Wa/(q²+mu²) and B = (a²/q)·arctan(q/(2·mu)), which tend to 2Wa/q² and πa²/(2q) as mu→0.

C is an integral over the intermediate momentum k = (kx, ky, kz). Its denominators D₁ = |k−p₁|²+mu² and D₂ = |k−p₂|²+mu² are combined with the Feynman parameter w. The incoming momentum is p₁ = (p·cos(ang2), −p·sin(ang2), 0) and the outgoing momentum p₂ = (p·cos(ang2), p·sin(ang2), 0).
-/

open Real

namespace KleinGordonCoulombScatteringStepsIn

/-- For positive q and mu, the factor arctan(q/(2·mu)) of the term B has the derivative 2·mu/(q² + 4·mu²) with respect to the momentum transfer q. -/
theorem deriv_arctan_wrt_momentum_transfer (q mu : ℝ) (hq : 0 < q) (hmu : 0 < mu) :
    deriv (fun q ↦ arctan (q / (2 * mu))) q = 2 * mu / (q ^ 2 + 4 * mu ^ 2) := by
  have hder : HasDerivAt (fun q ↦ arctan (q / (2 * mu))) _ q :=
    ((hasDerivAt_id' _).div_const (2 * mu)).arctan
  rw [hder.deriv]
  field_simp
  ring

/-- The combined denominator w·D₂ + (1 − w)·D₁ equals |k − K|² + mu² + w(1 − w)q², where K = (p·cos(ang2), (2w − 1)·p·sin(ang2), 0) and q = 2p·sin(ang2). -/
theorem feynman_denominator_completed_square (p mu ang2 kx ky kz w : ℝ) (hp : 0 < p) (hmu : 0 < mu) (hang2 : 0 < ang2) (hw : 0 < w) :
    w * ((kx - p * cos ang2) ^ 2 + (ky - p * sin ang2) ^ 2 + kz ^ 2 + mu ^ 2) + (1 - w) * ((kx - p * cos ang2) ^ 2 + (ky + p * sin ang2) ^ 2 + kz ^ 2 + mu ^ 2) = (kx - p * cos ang2) ^ 2 + (ky - (2 * w - 1) * p * sin ang2) ^ 2 + kz ^ 2 + mu ^ 2 + w * (1 - w) * (2 * p * sin ang2) ^ 2 := by
  ring

/-- For attraction (a > 0) and q = 2ps, the ratio of the unscreened terms B = πa²/(2q) and A = 2Wa/q² is (π/2)·a·(p/W)·s. -/
theorem ratio_of_v_squared_term_to_leading_amplitude (a p W s : ℝ) (ha : 0 < a) (hp : 0 < p) (hW : 0 < W) (hs : 0 < s) :
    π * a ^ 2 / (2 * (2 * p * s)) / (2 * W * a / (2 * p * s) ^ 2) = π * a * (p / W) * s / 2 := by
  field_simp

end KleinGordonCoulombScatteringStepsIn
